import Mathlib

/-!
# A thin circular wafer bent by a stressed film: film moment, membrane energy and bow

A free circular Föppl–von Kármán wafer (radius a, thickness hs, Young's modulus Es, Poisson ratio pr, bending stiffness Ds) is bent by a film of thickness hfs, equibiaxial stress sg and no stiffness. With ρ=r/a and t=ρ², the deflection is 4·hs·u. The trial bowl is u = k[ρ²/2 + be(ρ⁴/4−ρ²/2) + ga(4ρ⁶−9ρ⁴+6ρ²)/12], where k is the scaled area-averaged curvature, and mm = (1−pr²)k². For ga=0, H22 is the coefficient of e² in the energy, in units of 8π·Ds·hs²/a², when the disturbance [dρ²/2 + e(ρ⁴/3−ρ²/2)]cos2θ is added to u. The membrane energy in these units is 192(1−pr²)⟨fG⟩, where ⟨·⟩ averages over the disc, G = det∇∇u is the scaled Gaussian curvature, and the scaled Airy function f solves ∇⁴f=G with f=∂f/∂ρ=0 at the rim. The exponents m and n label powers of t in G.
-/

open Real

namespace AThinCircularWaferBentBy

/-- With Ds = Es·hs³/[12(1−pr²)], the product of Ds(1+pr) and the Stoney curvature 6(1−pr)·sg·hfs/(Es·hs²) equals the film moment per unit length, sg·hfs·hs/2. -/
theorem stoney_curvature_gives_film_moment (hs Es sg hfs pr Ds : ℝ) (hhs : 0 < hs) (hEs : 0 < Es) (hsg : 0 < sg) (hhfs : 0 < hfs)
    (hpr : 0 < pr) (hne : 12 * (1 - pr ^ 2) ≠ 0)
    (eDs : Ds = Es * hs ^ 3 / (12 * (1 - pr ^ 2))) :
    Ds * (1 + pr) * 6 * (1 - pr) * sg * hfs / (Es * hs ^ 2) = sg * hfs * hs / 2 := by
  subst eDs
  grind

/-- For positive m and n, the expression for 192⟨f·tⁿ⟩ integrated term by term, with f the Airy function of the source tᵐ, simplifies to 12/[(m+1)(m+2)(n+1)(n+2)(m+n+3)]. -/
theorem axisymmetric_membrane_matrix_closed_form (m n : ℝ) (hm : 0 < m) (hn : 0 < n) :
    192 * (1 / (m + n + 3) - (m + 2) / (n + 2) + (m + 1) / (n + 1)) / (16 * (m + 1) ^ 2 * (m + 2) ^ 2) = 12 / ((m + 1) * (m + 2) * (n + 1) * (n + 2) * (m + n + 3)) := by
  field_simp
  ring

/-- For positive m and n, the expression for 192⟨f·tⁿ cos2θ⟩ integrated term by term, with f the Airy function of the source tᵐ cos2θ, simplifies to 6/[(m+2)(m+3)(n+2)(n+3)(m+n+3)]. -/
theorem cos_two_theta_membrane_matrix_closed_form (m n : ℝ) (hm : 0 < m) (hn : 0 < n) :
    96 * (1 / (m + n + 3) - (m + 1) / (n + 3) + m / (n + 2)) / (16 * m * (m + 1) * (m + 2) * (m + 3)) = 6 / ((m + 2) * (m + 3) * (n + 2) * (n + 3) * (m + n + 3)) := by
  field_simp
  ring

/-- In the energy coefficient H22 of the quartic disturbance, the contributions 52/315 + 1/30 − 6/175 multiplying −mm·be² add up to 517/3150, so that H22 = 2(3+pr)/3 − mm(4/15 − 22·be/45 + 517·be²/3150). -/
theorem quartic_disturbance_coefficient_collected (be mm pr H22 : ℝ) (hmm : 0 < mm) (hpr : 0 < pr)
    (eH22 : H22 = 2 * (3 + pr) / 3 - mm * (4 / 15 - 22 * be / 45 + (52 / 315 + 1 / 30 - 6 / 175) * be ^ 2)) :
    H22 = 2 * (3 + pr) / 3 - mm * (4 / 15 - 22 * be / 45 + 517 * be ^ 2 / 3150) := by
  subst eH22
  ring

/-- For the sextic trial bowl, 4u/k at the rim point with scaled Cartesian coordinates (1, 0) equals 2(1 − be/2 + ga/6). This is the bow, the rim deflection relative to the centre, in units of hs·k. -/
theorem bow_of_sextic_bowl (be ga : ℝ) :
    4 * ((1 ^ 2 + 0 ^ 2) / 2 + be * ((1 ^ 2 + 0 ^ 2) ^ 2 / 4 - (1 ^ 2 + 0 ^ 2) / 2) + ga * (4 * (1 ^ 2 + 0 ^ 2) ^ 3 - 9 * (1 ^ 2 + 0 ^ 2) ^ 2 + 6 * (1 ^ 2 + 0 ^ 2)) / 12) = 2 * (1 - be / 2 + ga / 6) := by
  ring

end AThinCircularWaferBentBy
